import Mathlib

/-!
# Ion-energy selectivity of oxygen-modified graphite over SiO₂

Ar⁺ ions at normal incidence remove oxygen-modified graphite and SiO₂. The model takes ions as the sole cause of removal and the oxygen coverage as constant. Above both thresholds, the yields per ion are A(x − p) carbon atoms and B(x − q) SiO₂ formula units. Here x is the square root of the ion energy divided by 1 eV, p and q are the same roots of the threshold energies of graphite and SiO₂, and A and B are the yield prefactors of graphite and SiO₂. The selectivity is the graphite yield divided by the SiO₂ yield.

The energies themselves, in eV, are y for the ions, y1 for the graphite threshold and y2 for the SiO₂ threshold. The excess ratio (√y − √y1)/(√y − √y2) is the selectivity without its constant factor A/B. A logarithmic sensitivity is the derivative with respect to an energy, multiplied by that energy and divided by the differentiated quantity.
-/

open Real

namespace IonEnergySelectivityOfOxygenModified

/-- The selectivity equals the prefactor ratio A/B times 1 + (q − p)/(x − q). -/
theorem selectivity_eq_prefactor_ratio_mul_one_add (x p q A B : ℝ) (hx : 0 < x) (hp : 0 < p) (hq : 0 < q) (hA : 0 < A) (hB : 0 < B)
    (hne : B * (x - q) ≠ 0) (hne1 : x - q ≠ 0) :
    A * (x - p) / (B * (x - q)) = A / B * (1 + (q - p) / (x - q)) := by
  field_simp
  ring

/-- The derivative of the selectivity with respect to the root ion energy x is −A(q − p)/(B(x − q)²). -/
theorem deriv_selectivity_wrt_root_ion_energy (x p q A B : ℝ) (hx : 0 < x) (hp : 0 < p) (hq : 0 < q) (hA : 0 < A) (hB : 0 < B)
    (hne : B * (x - q) ≠ 0) (hne1 : B * (x - q) ^ 2 ≠ 0) :
    deriv (fun x ↦ A * (x - p) / (B * (x - q))) x = (-A) * (q - p) / (B * (x - q) ^ 2) := by
  have hder : HasDerivAt (fun x ↦ A * (x - p) / (B * (x - q))) _ x :=
    (((hasDerivAt_id' _).sub_const p).const_mul A).fun_div (((hasDerivAt_id' _).sub_const q).const_mul B) hne
  rw [hder.deriv]
  field_simp
  ring

/-- The logarithmic sensitivity of the excess ratio to the ion energy y is −√y(√y2 − √y1)/(2(√y − √y1)(√y − √y2)). -/
theorem log_sensitivity_to_ion_energy (y y1 y2 : ℝ) (hy : 0 < y) (hy1 : 0 < y1) (hy2 : 0 < y2) (hne : √y - √y1 ≠ 0)
    (hne1 : √y - √y2 ≠ 0) (hne2 : 2 * (√y - √y1) * (√y - √y2) ≠ 0) :
    y * deriv (fun y ↦ (√y - √y1) / (√y - √y2)) y * (√y - √y2) / (√y - √y1) = (-√y) * (√y2 - √y1) / (2 * (√y - √y1) * (√y - √y2)) := by
  have hder : HasDerivAt (fun y ↦ (√y - √y1) / (√y - √y2)) _ y :=
    (((hasDerivAt_id' _).sqrt (by positivity)).sub_const (√y1)).fun_div (((hasDerivAt_id' _).sqrt (by positivity)).sub_const (√y2)) hne1
  rw [hder.deriv]
  field_simp
  rw [Real.sq_sqrt (by positivity)]
  ring

/-- The logarithmic sensitivity of the excess ratio to the graphite threshold energy y1 is −√y1/(2(√y − √y1)). -/
theorem log_sensitivity_to_graphite_threshold (y y1 y2 : ℝ) (hy : 0 < y) (hy1 : 0 < y1) (hy2 : 0 < y2) (hne : √y - √y1 ≠ 0)
    (hne1 : √y - √y2 ≠ 0) (hne2 : 2 * (√y - √y1) ≠ 0) :
    y1 * deriv (fun y1 ↦ (√y - √y1) / (√y - √y2)) y1 * (√y - √y2) / (√y - √y1) = (-√y1) / (2 * (√y - √y1)) := by
  have hder : HasDerivAt (fun y1 ↦ (√y - √y1) / (√y - √y2)) _ y1 :=
    (((hasDerivAt_id' _).sqrt (by positivity)).const_sub (√y)).div_const (√y - √y2)
  rw [hder.deriv]
  grind

/-- The logarithmic sensitivity of the excess ratio to the SiO₂ threshold energy y2 is √y2/(2(√y − √y2)). -/
theorem log_sensitivity_to_sio2_threshold (y y1 y2 : ℝ) (hy : 0 < y) (hy1 : 0 < y1) (hy2 : 0 < y2) (hne : √y - √y1 ≠ 0)
    (hne1 : √y - √y2 ≠ 0) (hne2 : 2 * (√y - √y2) ≠ 0) :
    y2 * deriv (fun y2 ↦ (√y - √y1) / (√y - √y2)) y2 * (√y - √y2) / (√y - √y1) = √y2 / (2 * (√y - √y2)) := by
  have hder : HasDerivAt (fun y2 ↦ (√y - √y1) / (√y - √y2)) _ y2 :=
    (hasDerivAt_const _ (√y - √y1)).fun_div (((hasDerivAt_id' _).sqrt (by positivity)).const_sub (√y)) hne1
  rw [hder.deriv]
  field_simp
  rw [Real.sq_sqrt (by positivity)]
  ring

/-- Written in root energies, the logarithmic sensitivity to the SiO₂ threshold energy equals minus the sum of the sensitivities to the ion energy and to the graphite threshold energy. -/
theorem sio2_threshold_sensitivity_eq_neg_sum_of_others (x p q : ℝ) (hx : 0 < x) (hp : 0 < p) (hq : 0 < q) (hne : 2 * (x - p) * (x - q) ≠ 0)
    (hne1 : 2 * (x - p) ≠ 0) (hne2 : 2 * (x - q) ≠ 0) :
    x * (q - p) / (2 * (x - p) * (x - q)) + p / (2 * (x - p)) = q / (2 * (x - q)) := by
  grind

end IonEnergySelectivityOfOxygenModified
